import Mathlib

/-!
# Level crossings of a four-terminal Josephson junction and their Jacobian determinants

A junction of four superconducting terminals, with phases 0, φ₁, φ₂, φ₃, is modelled by the two-level Hamiltonian H = d·σ, where σ are the Pauli matrices and

d_x + i d_y = Γ(1 + exp(iφ₁) + exp(iφ₂) + exp(iφ₃)), d_z = ε − λ cos φ₁.

Here ε is the energy of the junction's orbital, Γ > 0 is its effective coupling to each terminal, and λ > 0 arises from a link between terminals 0 and 1. The Andreev levels ±|d| cross where d = 0. The Jacobian M of d with respect to (φ₁, φ₂, φ₃) has determinant λΓ² sin φ₁ sin(φ₃ − φ₂); this expression is taken as given.

In the theorems, G is Γ, L is λ, and aa is the angle a = arccos(ε/λ) for |ε| < λ, so L * cos aa is ε.
-/

open Real

namespace LevelCrossingsOfAFourTerminal

/-- At the phases (φ₁, φ₂, φ₃) = (−a, π, π − a), the sum d_x² + d_y² + d_z² is zero, so the two Andreev levels cross there. -/
theorem levels_cross_at_neg_a_pi_pi_sub_a (aa G L : ℝ) (haa : 0 < aa) (hG : 0 < G) (hL : 0 < L) :
    (G * (1 + cos (-aa) + cos π + cos (π - aa))) ^ 2 + (G * (sin (-aa) + sin π + sin (π - aa))) ^ 2 + (L * cos aa - L * cos (-aa)) ^ 2 = 0 := by
  norm_num

/-- At the phases (φ₁, φ₂, φ₃) = (−a, π − a, π), the sum d_x² + d_y² + d_z² is zero, so the two Andreev levels cross there. -/
theorem levels_cross_at_neg_a_pi_sub_a_pi (aa G L : ℝ) (haa : 0 < aa) (hG : 0 < G) (hL : 0 < L) :
    (G * (1 + cos (-aa) + cos (π - aa) + cos π)) ^ 2 + (G * (sin (-aa) + sin (π - aa) + sin π)) ^ 2 + (L * cos aa - L * cos (-aa)) ^ 2 = 0 := by
  norm_num

/-- At the phases (a, π, π + a), the expression for det M equals λΓ² sin² a. -/
theorem jacobian_det_at_a_pi_pi_add_a (aa G L : ℝ) (haa : 0 < aa) (hG : 0 < G) (hL : 0 < L) :
    L * G ^ 2 * sin aa * sin (π + aa - π) = L * G ^ 2 * (sin aa) ^ 2 := by
  ring

/-- At the phases (−a, π, π − a), the expression for det M equals λΓ² sin² a. -/
theorem jacobian_det_at_neg_a_pi_pi_sub_a (aa G L : ℝ) (haa : 0 < aa) (hG : 0 < G) (hL : 0 < L) :
    L * G ^ 2 * sin (-aa) * sin (π - aa - π) = L * G ^ 2 * (sin aa) ^ 2 := by
  simp
  ring

/-- At the phases (a, π + a, π), the expression for det M equals −λΓ² sin² a. -/
theorem jacobian_det_at_a_pi_add_a_pi (aa G L : ℝ) (haa : 0 < aa) (hG : 0 < G) (hL : 0 < L) :
    L * G ^ 2 * sin aa * sin (π - (π + aa)) = (-L) * G ^ 2 * (sin aa) ^ 2 := by
  simp
  ring

/-- At the phases (−a, π − a, π), the expression for det M equals −λΓ² sin² a. -/
theorem jacobian_det_at_neg_a_pi_sub_a_pi (aa G L : ℝ) (haa : 0 < aa) (hG : 0 < G) (hL : 0 < L) :
    L * G ^ 2 * sin (-aa) * sin (π - (π - aa)) = (-L) * G ^ 2 * (sin aa) ^ 2 := by
  simp
  ring

end LevelCrossingsOfAFourTerminal
